# A spin-½ ring with unitary links and spin-independent site energies splits into two scalar flux rings

Take three sites with links $U_0=i\sigma_x$, $U_1=i\sigma_y$, $U_2=1$. Adding the eigenphases of the separate links suggests fluxes $0$ or $\pm\pi$, and with nonzero hoppings this gives wrong energies. The links do not commute, and their ordered product $U_2U_1U_0=i\sigma_z$ has eigenphases $\pm\pi/2$. Those are the correct fluxes.

In general, let an electron hop around $N$ sites, $j=0,\dots,N-1$, with real site energies $\varepsilon_j$ and hoppings $-t_jU_j$ from $j$ to $j+1$ (mod $N$), where $t_j$ is a real number; the reverse hoppings are the adjoints. If the links are unitary and their ordered product $W=U_{N-1}\cdots U_0$ has eigenvalues $e^{ia},e^{ib}$, the characteristic polynomial is the product of those of two scalar rings with the same $\varepsilon_j$ and $t_j$, at fluxes $a$ and $b$. For non-interacting electrons in a nearest-neighbour tight-binding ring with one orbital per site and spin-orbit coupling, this replaces one $2N\times2N$ problem by two of size $N$.

## Real energies and amplitudes that ignore spin

Physically, $\varepsilon_j,t_j\in\mathbb R$ means that there is no Zeeman field and that all spin rotation and phase, apart from a possible minus sign in $t_j$, sits in $U_j$. By hand, this lets $\varepsilon_j$ and $t_j$ commute with any spin matrix.

```lean
import Mathlib

open Matrix Polynomial

namespace NonAbelianFluxRing

noncomputable section

variable {N : ℕ} {n : Type*} [Fintype n] [DecidableEq n]

/-- The site that follows `j` on the ring; the last site is followed by site `0`. -/
def nextSite (j : Fin N) : Fin N := ⟨(j + 1) % N, Nat.mod_lt _ (Nat.zero_lt_of_lt j.2)⟩

/-- Ring Hamiltonian with on-site energies `ε j` and hopping `-t j • U j` from `j` to the next
site, plus the reverse hoppings. The links `U j` are numbers or matrices; coinciding bonds add. -/
def ringHamiltonian {R : Type*} [Ring R] [StarRing R] [Algebra ℂ R]
    (ε t : Fin N → ℝ) (U : Fin N → R) : Matrix (Fin N) (Fin N) R :=
  Matrix.of fun i j =>
    (if i = j then (ε i : ℂ) • (1 : R) else 0)
      - (if i = nextSite j then (t j : ℂ) • U j else 0)
      - (if j = nextSite i then (t i : ℂ) • star (U i) else 0)

/-- The scalar ring of `N ≥ 1` sites at flux `φ`, each link carrying the phase `φ / N`. -/
def scalarRing (ε t : Fin N → ℝ) (φ : ℝ) : Matrix (Fin N) (Fin N) ℂ :=
  ringHamiltonian ε t fun _ => Complex.exp (((φ / N : ℝ) : ℂ) * Complex.I)

/-- The ring with matrix-valued links, as a matrix on the states (site, spin). -/
def spinRing (ε t : Fin N → ℝ) (U : Fin N → Matrix n n ℂ) :
    Matrix (Fin N × n) (Fin N × n) ℂ :=
  Matrix.compRingEquiv (Fin N) n ℂ (ringHamiltonian ε t U)
```

In Lean the hypothesis is the type `Fin N → ℝ` of `ε` and `t`. `ringHamiltonian` accepts numbers or matrices as links, and `spinRing` flattens the matrix-valued case to states (site, spin). Flux is a dimensionless phase, spread evenly over the links. Small rings are allowed: for $N=2$ the two bonds add, for $N=1$ the Hamiltonian is $\varepsilon_0-t_0(U_0+U_0^\dagger)$, and for $N=0$ both sides equal 1.

Without spin-independence the result fails. For $N\ge3$, a term $B\sigma_z$ with $B\neq0$ on one site raises the sum of squared energies by $2B^2$, whereas for the two scalar rings that sum does not depend on flux. A complex $t_j$, conjugated in the reverse hopping, adds nothing new, since its phase can be moved into $U_j$.

## Unitary links

Unitarity means that a hop rotates the spin without changing its norm. By hand, it makes the products $T_j=U_{j-1}\cdots U_0$ unitary, so that they can be used below to build a unitary change of spin frame at each site. The effect of such a change can be worked out for any links. Suppose $S_j$ is unitary and $U_jS_j=S_{j+1}V_j$. Taking the adjoint, then multiplying by $S_j$ on the left and $S_{j+1}$ on the right, gives
$$U_j^\dagger S_{j+1}=S_jV_j^\dagger .$$
Both hopping directions therefore transform alike. Let $H_U$ and $H_V$ be the ring Hamiltonians with links $U_j$ and $V_j$. With $S=\mathrm{diag}(S_j)$ we get $H_US=SH_V$, so $H_U$ and $H_V$ have the same characteristic polynomial.

```lean
/-- Ordered product of the first `k` links, later links standing to the left. -/
def transport (U : Fin N → Matrix n n ℂ) : ℕ → Matrix n n ℂ
  | 0 => 1
  | k + 1 => if h : k < N then U ⟨k, h⟩ * transport U k else transport U k

/-- The holonomy: the ordered product of all links once around the ring. -/
def holonomy (U : Fin N → Matrix n n ℂ) : Matrix n n ℂ := transport U N

/-- The diagonal spin matrix with phase factors `exp (i θ s)`. -/
def phases (θ : n → ℝ) : Matrix n n ℂ :=
  Matrix.diagonal fun s => Complex.exp ((θ s : ℂ) * Complex.I)

lemma phases_mul (α β γ : n → ℝ) (h : ∀ s, α s + β s = γ s) :
    phases α * phases β = phases γ := by
  unfold phases
  rw [Matrix.diagonal_mul_diagonal]
  refine congrArg Matrix.diagonal (funext fun s => ?_)
  rw [← Complex.exp_add, ← h s]
  push_cast
  ring_nf

lemma phases_mem (θ : n → ℝ) : phases θ ∈ Matrix.unitaryGroup n ℂ := by
  have h : ∀ s, Complex.exp ((θ s : ℂ) * Complex.I)
      * star (Complex.exp ((θ s : ℂ) * Complex.I)) = 1 := fun s => by
    rw [Complex.star_def, Complex.mul_conj, Complex.normSq_eq_norm_sq,
      Complex.norm_exp_ofReal_mul_I]
    simp
  rw [Matrix.mem_unitaryGroup_iff, phases, Matrix.star_eq_conjTranspose,
    Matrix.diagonal_conjTranspose, Matrix.diagonal_mul_diagonal, ← Matrix.diagonal_one]
  exact congrArg Matrix.diagonal (funext h)

lemma transport_mem {U : Fin N → Matrix n n ℂ} (hU : ∀ j, U j ∈ Matrix.unitaryGroup n ℂ)
    (k : ℕ) : transport U k ∈ Matrix.unitaryGroup n ℂ := by
  induction k with
  | zero => exact one_mem _
  | succ k ih =>
    simp only [transport]
    split_ifs
    · exact mul_mem (hU _) ih
    · exact ih

/-- A unitary change of frame `S j` at each site that turns the links `U` into `V`
intertwines the two ring Hamiltonians. -/
theorem ringHamiltonian_gauge {R : Type*} [Ring R] [StarRing R] [Algebra ℂ R]
    (ε t : Fin N → ℝ) {S U V : Fin N → R} (h1 : ∀ j, star (S j) * S j = 1)
    (h2 : ∀ j, S j * star (S j) = 1) (h : ∀ j, U j * S j = S (nextSite j) * V j) :
    ringHamiltonian ε t U * Matrix.diagonal S = Matrix.diagonal S * ringHamiltonian ε t V := by
  -- the reverse hoppings transform in the same way
  have hs : ∀ j, star (U j) * S (nextSite j) = S j * star (V j) := fun j => by
    have e := congrArg star (h j)
    rw [star_mul, star_mul] at e
    calc star (U j) * S (nextSite j)
        = S j * star (S j) * star (U j) * S (nextSite j) := by rw [h2, one_mul]
      _ = S j * (star (S j) * star (U j)) * S (nextSite j) := by simp only [mul_assoc]
      _ = S j * star (V j) * (star (S (nextSite j)) * S (nextSite j)) := by
          rw [e]; simp only [mul_assoc]
      _ = S j * star (V j) := by rw [h1, mul_one]
  ext i j
  rw [Matrix.mul_diagonal, Matrix.diagonal_mul]
  simp only [ringHamiltonian, Matrix.of_apply, sub_mul, mul_sub]
  congr 1
  · congr 1
    · split_ifs with hij
      · subst hij
        rw [smul_mul_assoc, mul_smul_comm, one_mul, mul_one]
      · rw [zero_mul, mul_zero]
    · split_ifs with hij
      · subst hij
        rw [smul_mul_assoc, mul_smul_comm, h]
      · rw [zero_mul, mul_zero]
  · split_ifs with hij
    · subst hij
      rw [smul_mul_assoc, mul_smul_comm, hs]
    · rw [zero_mul, mul_zero]

/-- Links related by a unitary change of spin frame at each site give the same
characteristic polynomial. -/
theorem charpoly_gauge (ε t : Fin N → ℝ) {S U V : Fin N → Matrix n n ℂ}
    (hS : ∀ j, S j ∈ Matrix.unitaryGroup n ℂ) (h : ∀ j, U j * S j = S (nextSite j) * V j) :
    (spinRing ε t U).charpoly = (spinRing ε t V).charpoly := by
  have h1 := fun j => Matrix.mem_unitaryGroup_iff'.1 (hS j)
  have h2 := fun j => Matrix.mem_unitaryGroup_iff.1 (hS j)
  have d2 : Matrix.diagonal S * Matrix.diagonal (fun j => star (S j)) = 1 := by
    rw [Matrix.diagonal_mul_diagonal]
    simp only [h2]
    exact Matrix.diagonal_one
  have d1 : Matrix.diagonal (fun j => star (S j)) * Matrix.diagonal S = 1 := by
    rw [Matrix.diagonal_mul_diagonal]
    simp only [h1]
    exact Matrix.diagonal_one
  have e : ringHamiltonian ε t U = Matrix.diagonal S *
      (ringHamiltonian ε t V * Matrix.diagonal (fun j => star (S j))) := by
    rw [← mul_assoc, ← ringHamiltonian_gauge ε t h1 h2 h, mul_assoc, d2, mul_one]
  unfold spinRing
  rw [e, map_mul, Matrix.charpoly_mul_comm, ← map_mul, mul_assoc, d1, mul_one]
```

`transport U k` is $T_k=U_{k-1}\cdots U_0$, with $T_0=1$, and `transport_mem` shows that it is unitary. In `ringHamiltonian_gauge`, `hs` is the displayed identity; the rest compares entries. `charpoly_gauge` turns the intertwining into similarity.

If every $V_j$ is the same diagonal matrix, no term mixes spin components, and $\det(X-H)$ factorises over them:

```lean
/-- If all links equal one diagonal spin matrix, the spin components decouple and the characteristic
polynomial is the product over `s` of those of the rings whose links all equal the number `z s`. -/
theorem charpoly_diagonal (ε t : Fin N → ℝ) (z : n → ℂ) :
    (spinRing ε t fun _ => Matrix.diagonal z).charpoly
      = ∏ s, (ringHamiltonian ε t fun _ => z s).charpoly := by
  have e : (spinRing ε t fun _ => Matrix.diagonal z)
      = Matrix.blockDiagonal fun s => ringHamiltonian ε t fun _ => z s := by
    ext ⟨i, s⟩ ⟨j, r⟩
    change ringHamiltonian ε t (fun _ => Matrix.diagonal z) i j s r = _
    by_cases hsr : s = r
    · subst hsr
      rw [Matrix.blockDiagonal_apply_eq]
      simp only [ringHamiltonian, Matrix.of_apply]
      split_ifs <;> simp only [Matrix.sub_apply, Matrix.smul_apply, Matrix.zero_apply,
        Matrix.one_apply_eq, Matrix.diagonal_apply_eq, Matrix.star_apply]
    · rw [Matrix.blockDiagonal_apply_ne _ _ _ hsr]
      simp only [ringHamiltonian, Matrix.of_apply]
      split_ifs <;> simp only [Matrix.sub_apply, Matrix.smul_apply, Matrix.zero_apply,
        Matrix.one_apply_ne hsr, Matrix.diagonal_apply_ne _ hsr, Matrix.star_apply,
        Matrix.diagonal_apply_ne _ (Ne.symm hsr), star_zero, smul_zero, sub_zero]
  have c : ∀ M : n → Matrix (Fin N) (Fin N) ℂ, (Matrix.blockDiagonal M).charmatrix
      = Matrix.blockDiagonal fun s => (M s).charmatrix := fun M => by
    ext1 ⟨i, s⟩ ⟨j, r⟩
    by_cases hsr : s = r
    · subst hsr
      simp [Matrix.charmatrix_apply, Matrix.blockDiagonal_apply, Matrix.diagonal_apply]
    · simp [Matrix.blockDiagonal_apply, hsr]
  rw [e, Matrix.charpoly, c, Matrix.det_blockDiagonal]
  rfl
```

A unitary $W$ alone is not enough. For $N=3$, $\varepsilon_j=0$, $t_j=1$, take $U_0=\mathrm{diag}(2,1)$, $U_1=\mathrm{diag}(\tfrac12,1)$, $U_2=1$. Then $W=1$, but the squared energies sum to $16.5$, against $12$ for two scalar rings.

## The eigenvalues of the holonomy

The last hypothesis says which phases the spin acquires in one circuit. It only names $a$ and $b$, since every unitary $W$ has such eigenvalues; without it the fluxes are unspecified.

By hand, let $P$ be unitary with $WP=PD$, $D=\mathrm{diag}(e^{ia},e^{ib})$, and write $D^{x}=\mathrm{diag}(e^{iax},e^{ibx})$. Put $S_j=T_jPD^{-j/N}$. For $j<N-1$,
$$U_jS_j=T_{j+1}PD^{-j/N}=S_{j+1}D^{1/N},$$
and on the closing link
$$U_{N-1}S_{N-1}=WPD^{-(N-1)/N}=PD^{1/N}=S_0D^{1/N}.$$
Every link has become $D^{1/N}$, and the spin components decouple into the two scalar rings.

```lean
/-- For any number of spin components and unitary links: if a unitary `P` diagonalises the
holonomy with eigenvalues `exp (i θ s)`, the characteristic polynomial is the product of
those of the scalar rings at the fluxes `θ s`. -/
theorem charpoly_eq_prod (ε t : Fin N → ℝ) {U : Fin N → Matrix n n ℂ}
    (hU : ∀ j, U j ∈ Matrix.unitaryGroup n ℂ) {P : Matrix n n ℂ}
    (hP : P ∈ Matrix.unitaryGroup n ℂ) (θ : n → ℝ) (h : holonomy U * P = P * phases θ) :
    (spinRing ε t U).charpoly = ∏ s, (scalarRing ε t (θ s)).charpoly := by
  -- transported eigenframe, unwound so that every link carries the same phases
  let S : Fin N → Matrix n n ℂ := fun j =>
    transport U j * P * phases (fun s => -(θ s * ((j : ℕ) : ℝ) / N))
  have hS : ∀ j, S j ∈ Matrix.unitaryGroup n ℂ := fun j =>
    mul_mem (mul_mem (transport_mem hU _) hP) (phases_mem _)
  have hlink : ∀ j, U j * S j = S (nextSite j) * phases (fun s => θ s / N) := by
    intro j
    have ht : U j * transport U j = transport U (j + 1) := by simp [transport]
    simp only [S]
    by_cases hj : (j : ℕ) + 1 < N
    · have hn : ((nextSite j : Fin N) : ℕ) = j + 1 := Nat.mod_eq_of_lt hj
      rw [hn, mul_assoc (transport U (j + 1) * P),
        phases_mul _ _ (fun s => -(θ s * ((j : ℕ) : ℝ) / N))
          (fun s => by push_cast; ring), ← ht]
      simp only [mul_assoc]
    · -- the closing link picks up the holonomy
      have hj' : (j : ℕ) + 1 = N := by have := j.2; omega
      have hn : ((nextSite j : Fin N) : ℕ) = 0 := by
        change ((j : ℕ) + 1) % N = 0
        rw [hj', Nat.mod_self]
      have hr : ((j : ℕ) : ℝ) + 1 = N := by exact_mod_cast hj'
      have hN : (N : ℝ) * (N : ℝ)⁻¹ = 1 :=
        mul_inv_cancel₀ (by rw [← hr]; positivity)
      have hW : U j * transport U j = holonomy U := by rw [ht, hj']; rfl
      rw [hn, mul_assoc (transport U 0 * P),
        phases_mul _ _ (fun s => θ s / N) (fun s => by simp), ← mul_assoc, ← mul_assoc, hW, h,
        mul_assoc, phases_mul _ _ (fun s => θ s / N) (fun s => by
          linear_combination (-θ s) * hN - θ s * (N : ℝ)⁻¹ * hr)]
      simp only [transport, one_mul]
  exact (charpoly_gauge ε t hS hlink).trans (charpoly_diagonal ε t _)
```

Here `hlink` treats the same two cases, for any number of spin components with phases `θ s`.

To find $P$ for spin ½, compare the polynomials at 0 and 1. This gives the trace and determinant of $W$, hence $\det(W-e^{ia})=0$ and a normalised eigenvector $(x,y)$. Set
$$P=\begin{pmatrix}x&-\bar y\\y&\bar x\end{pmatrix},\qquad T=P^\dagger WP.$$
This $T$ is a single matrix with entries $T_{00},\dots,T_{11}$, not one of the products $T_j$. Its first column is $(e^{ia},0)$. Its first row and first column both have norm 1, so $T_{01}=0$, and the trace gives $T_{11}=e^{ib}$.

```lean
/-- A unitary 2 by 2 matrix with eigenvalues `l`, `m` has a unitary eigenbasis. -/
theorem exists_unitary_eigenbasis {W : Matrix (Fin 2) (Fin 2) ℂ}
    (hW : W ∈ Matrix.unitaryGroup (Fin 2) ℂ) {l m : ℂ}
    (h : W.charpoly = (X - C l) * (X - C m)) :
    ∃ P ∈ Matrix.unitaryGroup (Fin 2) ℂ, W * P = P * Matrix.diagonal ![l, m] := by
  have h0 := congrArg (Polynomial.eval 0) h
  have h1 := congrArg (Polynomial.eval 1) h
  simp only [Matrix.charpoly_fin_two, eval_add, eval_sub, eval_mul, eval_pow, eval_X, eval_C,
    Matrix.det_fin_two, Matrix.trace_fin_two] at h0 h1
  have htr : W 0 0 + W 1 1 = l + m := by linear_combination h0 - h1
  have hdet : (!![W 0 0 - l, W 0 1; W 1 0, W 1 1 - l]).det = 0 := by
    rw [Matrix.det_fin_two_of]
    linear_combination h0 - l * htr
  -- an eigenvector, then normalised
  obtain ⟨v, hv, hMv⟩ := Matrix.exists_mulVec_eq_zero_iff.2 hdet
  have v0 := congrFun hMv 0
  have v1 := congrFun hMv 1
  simp [Matrix.mulVec, dotProduct, Fin.sum_univ_two] at v0 v1
  have hs : 0 < Complex.normSq (v 0) + Complex.normSq (v 1) := by
    by_contra hc
    have a := Complex.normSq_nonneg (v 0)
    have b := Complex.normSq_nonneg (v 1)
    have z0 : v 0 = 0 := Complex.normSq_eq_zero.1 (by linarith)
    have z1 : v 1 = 0 := Complex.normSq_eq_zero.1 (by linarith)
    apply hv
    funext i
    fin_cases i
    exacts [z0, z1]
  obtain ⟨r, hr⟩ : ∃ r : ℝ, r * r * (Complex.normSq (v 0) + Complex.normSq (v 1)) = 1 :=
    ⟨(√(Complex.normSq (v 0) + Complex.normSq (v 1)))⁻¹, by
      rw [← mul_inv, Real.mul_self_sqrt hs.le, inv_mul_cancel₀ hs.ne']⟩
  obtain ⟨x, y, hn, hx, hy⟩ : ∃ x y : ℂ, star x * x + star y * y = 1 ∧
      W 0 0 * x + W 0 1 * y = l * x ∧ W 1 0 * x + W 1 1 * y = l * y := by
    refine ⟨r * v 0, r * v 1, ?_, by linear_combination r * v0, by linear_combination r * v1⟩
    have e : ∀ z : ℂ, star (r * z) * (r * z) = ((r * r * Complex.normSq z : ℝ) : ℂ) :=
      fun z => by
        rw [Complex.star_def, ← Complex.normSq_eq_conj_mul_self, Complex.normSq_mul,
          Complex.normSq_ofReal]
    rw [e, e, ← Complex.ofReal_add, ← mul_add, hr, Complex.ofReal_one]
  -- complete it by the orthogonal vector
  obtain ⟨P, p00, p01, p10, p11⟩ : ∃ P : Matrix (Fin 2) (Fin 2) ℂ,
      P 0 0 = x ∧ P 0 1 = -star y ∧ P 1 0 = y ∧ P 1 1 = star x :=
    ⟨!![x, -star y; y, star x], rfl, rfl, rfl, rfl⟩
  have hP : P ∈ Matrix.unitaryGroup (Fin 2) ℂ := by
    rw [Matrix.mem_unitaryGroup_iff']
    have o1 : (1 : Matrix (Fin 2) (Fin 2) ℂ) 0 1 = 0 := by simp
    have o2 : (1 : Matrix (Fin 2) (Fin 2) ℂ) 1 0 = 0 := by simp
    refine Matrix.ext (Fin.forall_fin_two.2
      ⟨Fin.forall_fin_two.2 ⟨?_, ?_⟩, Fin.forall_fin_two.2 ⟨?_, ?_⟩⟩) <;>
    simp only [Matrix.mul_apply, Fin.sum_univ_two, Matrix.star_apply, p00, p01, p10, p11,
      star_neg, star_star, Matrix.one_apply_eq, o1, o2]
    · exact hn
    · ring
    · ring
    · linear_combination hn
  have hPP := Matrix.mem_unitaryGroup_iff.1 hP
  have hP' : star P ∈ Matrix.unitaryGroup (Fin 2) ℂ := by
    rw [Matrix.mem_unitaryGroup_iff, star_star]
    exact Matrix.mem_unitaryGroup_iff'.1 hP
  obtain ⟨T, hT⟩ : ∃ T, T = star P * W * P := ⟨_, rfl⟩
  have hTu : T ∈ Matrix.unitaryGroup (Fin 2) ℂ := hT ▸ mul_mem (mul_mem hP' hW) hP
  have t00 : T 0 0 = l := by
    simp only [hT, Matrix.mul_apply, Fin.sum_univ_two, Matrix.star_apply, p00, p10]
    linear_combination star x * hx + star y * hy + l * hn
  have t10 : T 1 0 = 0 := by
    simp only [hT, Matrix.mul_apply, Fin.sum_univ_two, Matrix.star_apply, p00, p01, p10, p11,
      star_neg, star_star]
    linear_combination (-y) * hx + x * hy
  -- a triangular unitary matrix is diagonal
  have t01 : T 0 1 = 0 := by
    have e1 := congrFun (congrFun (Matrix.mem_unitaryGroup_iff.1 hTu) 0) 0
    have e2 := congrFun (congrFun (Matrix.mem_unitaryGroup_iff'.1 hTu) 0) 0
    simp only [Matrix.mul_apply, Fin.sum_univ_two, Matrix.star_apply, Matrix.one_apply_eq,
      t10, mul_zero, add_zero] at e1 e2
    have e3 : T 0 1 * star (T 0 1) = 0 := by linear_combination e1 - e2
    rcases mul_eq_zero.1 e3 with e | e
    · exact e
    · exact star_eq_zero.1 e
  have t11 : T 1 1 = m := by
    have e : T.trace = W.trace := by
      rw [hT, Matrix.trace_mul_comm, ← mul_assoc, hPP, one_mul]
    rw [Matrix.trace_fin_two, Matrix.trace_fin_two] at e
    linear_combination e + htr - t00
  have hD : T = Matrix.diagonal ![l, m] := by
    ext i j
    fin_cases i <;> fin_cases j <;> simp [t00, t01, t10, t11]
  refine ⟨P, hP, ?_⟩
  rw [← hD, hT]
  simp only [← mul_assoc, hPP, one_mul]

/-- Spin-dependent flux: for unitary 2 by 2 links whose holonomy has eigenvalues `exp (i a)`
and `exp (i b)`, the characteristic polynomial of the ring is the product of those of the
scalar rings at fluxes `a` and `b`. -/
theorem charpoly_spin_dependent_flux (ε t : Fin N → ℝ) {U : Fin N → Matrix (Fin 2) (Fin 2) ℂ}
    (hU : ∀ j, U j ∈ Matrix.unitaryGroup (Fin 2) ℂ) (a b : ℝ)
    (h : (holonomy U).charpoly
      = (X - C (Complex.exp (a * Complex.I))) * (X - C (Complex.exp (b * Complex.I)))) :
    (spinRing ε t U).charpoly
      = (scalarRing ε t a).charpoly * (scalarRing ε t b).charpoly := by
  obtain ⟨P, hP, hWP⟩ := exists_unitary_eigenbasis (transport_mem hU N) h
  have e : phases ![a, b] = Matrix.diagonal
      ![Complex.exp (a * Complex.I), Complex.exp (b * Complex.I)] := by
    refine congrArg Matrix.diagonal (funext fun s => ?_)
    fin_cases s <;> rfl
  have key := charpoly_eq_prod ε t hU hP ![a, b] (by rw [e]; exact hWP)
  rw [Fin.prod_univ_two] at key
  exact key
```

For pure spin rotations $\det W=1$. With trace $2\cos a$ the polynomial of $W$ is $X^2-2X\cos a+1=(X-e^{ia})(X-e^{-ia})$, so the fluxes are opposite:

```lean
/-- For unitary 2 by 2 links whose holonomy has determinant `1` and trace `2 cos a`, the
characteristic polynomial is the product of those of the scalar rings at fluxes `a` and `-a`. -/
theorem charpoly_opposite_fluxes (ε t : Fin N → ℝ) {U : Fin N → Matrix (Fin 2) (Fin 2) ℂ}
    (hU : ∀ j, U j ∈ Matrix.unitaryGroup (Fin 2) ℂ) (a : ℝ)
    (hdet : (holonomy U).det = 1) (htr : (holonomy U).trace = 2 * Complex.cos a) :
    (spinRing ε t U).charpoly
      = (scalarRing ε t a).charpoly * (scalarRing ε t (-a)).charpoly := by
  apply charpoly_spin_dependent_flux ε t hU
  have p : Complex.exp (a * Complex.I) * Complex.exp (((-a : ℝ) : ℂ) * Complex.I) = 1 := by
    rw [← Complex.exp_add, Complex.ofReal_neg, neg_mul, add_neg_cancel, Complex.exp_zero]
  have s : 2 * Complex.cos a
      = Complex.exp (a * Complex.I) + Complex.exp (((-a : ℝ) : ℂ) * Complex.I) := by
    rw [Complex.two_cos, Complex.ofReal_neg]
  rw [Matrix.charpoly_fin_two, hdet.trans p.symm, htr.trans s, C_add, C_mul]
  ring

end

end NonAbelianFluxRing
```

```lean
#print axioms NonAbelianFluxRing.charpoly_spin_dependent_flux
#print axioms NonAbelianFluxRing.charpoly_opposite_fluxes
```

```
'NonAbelianFluxRing.charpoly_spin_dependent_flux' depends on axioms: [propext, Classical.choice, Quot.sound]
'NonAbelianFluxRing.charpoly_opposite_fluxes' depends on axioms: [propext, Classical.choice, Quot.sound]
```

The same change of frame handles a cut ring. If one $t_k=0$, the scalar polynomial no longer depends on flux, so the spinful one is its square whatever the unitary links.

Obtaining the matrices $U_j$ from the spin-orbit coupling of a real material is a separate step, which the hypotheses take as done.
